import Mathlib

/-!
# Kick-out diffusion of a metal in silicon: self-interstitial density and effective diffusivity

A metal enters a silicon wafer by the kick-out reaction Mᵢ ⇌ Mₛ + I (mobile interstitial metal, immobile substitutional metal, self-interstitial), with densities Cᵢ, Cₛ, C_I. The premises are Fickian diffusion of Mᵢ and I with constant diffusivities Dᵢ and D_I, no other reaction, local mass action, quasi-steady mobile species, and equilibrium densities (marked eq) on both faces.

The symbols are CS = Cₛ, KS = Cₛ^eq, KI = C_I^eq, DD = D_I, cc = Cₛ/Cₛ^eq, yq = C_I/C_I^eq and rr = D_I·C_I^eq/(Dᵢ·Cᵢ^eq), all positive.

Mass action gives Cᵢ/Cᵢ^eq = cc·yq. The premises make DᵢCᵢ + D_I·C_I constant across the wafer, which gives the balance 1 − cc·yq = rr·(yq − 1). The effective diffusivity of Mₛ is D_eff = −D_I·dC_I/dCₛ, where d/dCₛ is the derivative with respect to cc divided by KS. For rr ≪ cc ≤ 1, to leading order C_I = KI·KS/CS.
-/

open Real

namespace KickOutDiffusionOfAMetal

/-- The self-interstitial supersaturation yq = (1 + rr)/(cc + rr) satisfies the balance 1 − cc·yq = rr·(yq − 1). -/
theorem self_interstitial_supersaturation_satisfies_balance (cc rr yq : ℝ) (hcc : 0 < cc) (hrr : 0 < rr) (eyq : yq = (1 + rr) / (cc + rr)) :
    1 - cc * yq = rr * (yq - 1) := by
  subst eyq
  field_simp
  ring

/-- With yq = (1 + rr)/(cc + rr), the relative undersaturation of the interstitial metal, 1 − cc·yq, equals rr·(1 − cc)/(cc + rr). -/
theorem interstitial_metal_undersaturation_eq (cc rr yq : ℝ) (hcc : 0 < cc) (hrr : 0 < rr) (eyq : yq = (1 + rr) / (cc + rr)) :
    1 - cc * yq = rr * (1 - cc) / (cc + rr) := by
  subst eyq
  field_simp
  ring

/-- For the self-interstitial density C_I = KI·(1 + rr)/(cc + rr), the effective diffusivity −DD·(dC_I/dcc)/KS equals DD·KI·(1 + rr)/(KS·(cc + rr)²). -/
theorem effective_diffusivity_eq (cc rr KI KS DD : ℝ) (hcc : 0 < cc) (hrr : 0 < rr) (hKI : 0 < KI) (hKS : 0 < KS)
    (hDD : 0 < DD) :
    (-DD) * deriv (fun cc ↦ KI * ((1 + rr) / (cc + rr))) cc / KS = DD * KI * (1 + rr) / (KS * (cc + rr) ^ 2) := by
  have hder : HasDerivAt (fun cc ↦ KI * ((1 + rr) / (cc + rr))) _ cc :=
    ((hasDerivAt_const _ (1 + rr)).fun_div ((hasDerivAt_id' _).add_const rr) (by positivity)).const_mul KI
  rw [hder.deriv]
  field_simp
  ring

/-- For the leading-order self-interstitial density C_I = KI·KS/CS, the negative of its derivative with respect to the substitutional metal density CS equals KI·KS/CS². -/
theorem neg_deriv_self_interstitial_density_eq_inverse_square (KI KS CS : ℝ) (hKI : 0 < KI) (hKS : 0 < KS) (hCS : 0 < CS) :
    -deriv (fun CS ↦ KI * KS / CS) CS = KI * KS / CS ^ 2 := by
  have hder : HasDerivAt (fun CS ↦ KI * KS / CS) _ CS :=
    (hasDerivAt_const _ (KI * KS)).fun_div (hasDerivAt_id' _) (by positivity)
  rw [hder.deriv]
  ring

end KickOutDiffusionOfAMetal
